import Mathlib

/-!
# View factor from a wafer element to a coaxial heater disc

A small wafer element at distance r from the axis faces a flat, diffusely emitting heater disc of radius a across a gap h. Disc and wafer are parallel and coaxial, and the gas between them is transparent. The view factor F is the fraction of diffuse radiation leaving the element that reaches the disc. In closed form, F = ½[1 − Nn/√((H² + x² + 1)² − 4x²)].

Here x = r/a is the radial position and H = h/a the gap, both in units of the heater radius, and Nn = H² + x² − 1. The combination η = Nn/(2H) is the single variable on which F depends. The signed distance from the heater rim in units of the gap is xi = (r − a)/h, so that x = 1 + H·xi.
-/

open Real

namespace ViewFactorFromAWaferElement

/-- The quantity under the root in the view factor, (H² + x² + 1)² − 4x², equals Nn² + 4H². -/
theorem view_factor_radicand_eq_sum_of_squares (x H Nn : ℝ) (hx : 0 < x) (hH : 0 < H) (eNn : Nn = H ^ 2 + x ^ 2 - 1) :
    (H ^ 2 + x ^ 2 + 1) ^ 2 - 4 * x ^ 2 = Nn ^ 2 + 4 * H ^ 2 := by
  subst eNn
  ring

/-- With the radial position written as x = 1 + H·xi, the variable η = (H² + x² − 1)/(2H) equals xi + H(1 + xi²)/2. -/
theorem view_factor_variable_in_rim_coordinate (H xi : ℝ) (hH : 0 < H) :
    (H ^ 2 + (1 + H * xi) ^ 2 - 1) / (2 * H) = xi + H * (1 + xi ^ 2) / 2 := by
  field_simp
  ring

end ViewFactorFromAWaferElement
